import Mathlib

/-!
# Pore diffusion and a gas film in a first-order reaction

A gas reacts at first order inside a porous solid, at steady state and without net molar flow.

In the first theorem, t is the thermal energy RT, and A and G are the activation energies of the rate constant and of the pore diffusivity. The surface concentration is fixed, and it, the length and the Arrhenius prefactors are scaled to 1. The Thiele modulus is then tha = exp((G − A)/(2t)). The effectiveness factor is assumed to be 1/√(1 + tha²), and mta = −tha²/(1 + tha²) is its logarithmic slope in the Thiele modulus.

In the second theorem, the gas first crosses a film, and pore diffusion is strong. Here k is the rate constant per volume of porous solid, d the pore diffusivity, g the transfer coefficient of the film, u the bulk gas concentration, and Jm the flux into the solid at the given k.
-/

open Real

namespace PoreDiffusionAndAGasFilm

/-- With the effectiveness factor 1/√(1 + tha²), the apparent activation energy of the reaction rate at fixed surface concentration is A + mta·(A − G)/2. -/
theorem apparent_activation_energy_with_pore_diffusion (t A G tha mta : ℝ) (ht : 0 < t) (hA : 0 < A) (hG : 0 < G)
    (etha : tha = exp ((G - A) / (2 * t))) (emta : mta = (-tha ^ 2) / (1 + tha ^ 2)) :
    t ^ 2 * deriv (fun t ↦ log (exp ((-A) / t) / √(1 + (exp ((G - A) / (2 * t))) ^ 2))) t = A + mta * (A - G) / 2 := by
  subst emta etha
  have hder : HasDerivAt (fun t ↦ log (exp ((-A) / t) / √(1 + (exp ((G - A) / (2 * t))) ^ 2))) _ t :=
    (((hasDerivAt_const _ (-A)).fun_div (hasDerivAt_id' _) (by positivity)).exp.fun_div (((((hasDerivAt_const _ (G - A)).fun_div ((hasDerivAt_id' _).const_mul 2) (by positivity)).exp.fun_pow 2).const_add 1).sqrt (by positivity)) (by positivity)).log (by positivity)
  rw [hder.deriv]
  field_simp
  rw [Real.sq_sqrt (by positivity)]
  ring

/-- At fixed bulk concentration, the logarithmic slope of the flux in the rate constant is (1 − Jm/(g·u))/2. This is half the ratio of surface to bulk concentration. -/
theorem flux_slope_in_rate_constant_with_film_and_strong_pore_diffusion (k u d g Jm : ℝ) (hk : 0 < k) (hu : 0 < u) (hd : 0 < d) (hg : 0 < g)
    (eJm : Jm = u / (1 / g + 1 / √(d * k))) :
    k * deriv (fun k ↦ log (u / (1 / g + 1 / √(d * k)))) k = (1 - Jm / (g * u)) / 2 := by
  subst eJm
  have hder : HasDerivAt (fun k ↦ log (u / (1 / g + 1 / √(d * k)))) _ k :=
    ((hasDerivAt_const _ u).fun_div (((hasDerivAt_const _ 1).fun_div (((hasDerivAt_id' _).const_mul d).sqrt (by positivity)) (by positivity)).const_add (1 / g)) (by positivity)).log (by positivity)
  rw [hder.deriv]
  field_simp
  rw [Real.sq_sqrt (by positivity)]
  ring

end PoreDiffusionAndAGasFilm
